import Mathlib

/-!
# Hydrogen atom density in a tube with three-body recombination and wall loss

Dilute hydrogen atoms are carried through H₂ in a round tube, in plug flow at constant temperature and pressure, without axial diffusion. They are lost by H + H + M → H₂ + M and at the wall, so their density n obeys dn/dt = −2·kr·Mg·n² − w·n.

Here kr is the three-body rate coefficient (kr·n²·Mg counts events per volume and time, each removing two atoms) and Mg is the total gas density. The wall loss rate is w = γ·v̄/(2R), with γ the loss probability per wall collision, v̄ the atoms' mean thermal speed and R the tube radius. Further, na is the atom density at the inlet, tt is the travel time t, and nsol is the value at tt of the density profile

n(tt) = 1 / (exp(w·tt)/na + 2·kr·Mg·(exp(w·tt) − 1)/w).
-/

open Real

namespace HydrogenAtomDensityInATube

/-- For positive parameters, positive travel time and a nonzero denominator, the time derivative of the density profile equals −2·kr·Mg·nsol² − w·nsol, the sum of the three-body recombination term and the wall loss term. -/
theorem density_profile_satisfies_atom_balance (na kr Mg tt w nsol : ℝ) (hna : 0 < na) (hkr : 0 < kr) (hMg : 0 < Mg) (htt : 0 < tt)
    (hw : 0 < w) (hne : exp (w * tt) / na + 2 * kr * Mg * (exp (w * tt) - 1) / w ≠ 0)
    (ensol : nsol = 1 / (exp (w * tt) / na + 2 * kr * Mg * (exp (w * tt) - 1) / w)) :
    deriv (fun tt ↦ 1 / (exp (w * tt) / na + 2 * kr * Mg * (exp (w * tt) - 1) / w)) tt = (-2) * kr * Mg * nsol ^ 2 - w * nsol := by
  subst ensol
  have hder : HasDerivAt (fun tt ↦ 1 / (exp (w * tt) / na + 2 * kr * Mg * (exp (w * tt) - 1) / w)) _ tt :=
    (hasDerivAt_const _ 1).fun_div ((((hasDerivAt_id' _).const_mul w).exp.div_const na).fun_add (((((hasDerivAt_id' _).const_mul w).exp.sub_const 1).const_mul (2 * kr * Mg)).div_const w)) hne
  rw [hder.deriv]
  field_simp
  ring

/-- At zero travel time, the density profile equals the inlet density na. -/
theorem density_profile_starts_at_inlet_density (na kr Mg w : ℝ) (hna : 0 < na) (hkr : 0 < kr) (hMg : 0 < Mg) (hw : 0 < w)
    (hne : exp (w * 0) / na + 2 * kr * Mg * (exp (w * 0) - 1) / w ≠ 0) :
    1 / (exp (w * 0) / na + 2 * kr * Mg * (exp (w * 0) - 1) / w) = na := by
  norm_num

end HydrogenAtomDensityInATube
